import Mathlib

/-!
# Hyperfine quadrupole and octupole interactions as polynomials in I·J

Within one level, nuclear spin I and electronic angular momentum J (in units of ħ) have quantum numbers i, j > 0, with a = i(i+1) and b = j(j+1). With x = I·J, the quadrupole and octupole hyperfine interactions are proportional to

p₂(x) = x² + x/2 − ab/3,
p₃(x) = x³ + 2x² + x(a+b+3−3ab)/5 − ab/2.

In the product state with nuclear projection i and electronic projection M (taken positive here), m1, m2, m3 are the diagonal elements of x, x², x³, and g2 is the squared matrix element of x to the state with projections i−1, M+1. Their formulas are premises.

For total angular momentum F, K = F(F+1)−a−b = 2x. The stretched state F = i+j has x = ij. D = i(i−1)(2i−1)j(j−1)(2j−1) is the denominator normalising the octupole energy.
-/

open Real

namespace HyperfineQuadrupoleAndOctupoleInteractionsAs

/-- Given the formulas for m1, m2, m3 and g2, the diagonal element of p₃ in the product state with projections i and M equals i(i−1)(2i−1)/2 times M³ − (3b−1)M/5. -/
theorem octupole_polynomial_diagonal_element (i j M a b m1 g2 m2 m3 : ℝ) (hi : 0 < i) (hj : 0 < j) (hM : 0 < M) (ea : a = i * (i + 1))
    (eb : b = j * (j + 1)) (em1 : m1 = i * M) (eg2 : g2 = i / 2 * (b - M ^ 2 - M))
    (em2 : m2 = i ^ 2 * M ^ 2 + g2)
    (em3 : m3 = i ^ 3 * M ^ 3 + 2 * i * M * g2 + (i - 1) * (M + 1) * g2) :
    m3 + 2 * m2 + m1 * (a + b + 3 - 3 * a * b) / 5 - a * b / 2 = i * (i - 1) * (2 * i - 1) / 2 * (M ^ 3 - (3 * b - 1) * M / 5) := by
  subst em3 em2 eg2 em1 eb ea
  ring

/-- At the stretched-state value x = ij, the polynomial p₃ equals D/10 = i(i−1)(2i−1)j(j−1)(2j−1)/10. -/
theorem octupole_polynomial_stretched_value (i j D : ℝ) (hi : 0 < i) (hj : 0 < j)
    (eD : D = i * (i - 1) * (2 * i - 1) * j * (j - 1) * (2 * j - 1)) :
    (i * j) ^ 3 + 2 * (i * j) ^ 2 + i * j * (i * (i + 1) + j * (j + 1) + 3 - 3 * (i * (i + 1)) * (j * (j + 1))) / 5 - i * (i + 1) * (j * (j + 1)) / 2 = D / 10 := by
  subst eD
  ring

/-- Given the formulas for m1, m2 and g2, the diagonal element of p₂ in the product state with projections i and M equals i(2i−1)/2 times M² − b/3. -/
theorem quadrupole_polynomial_diagonal_element (i j M a b m1 g2 m2 : ℝ) (hi : 0 < i) (hj : 0 < j) (hM : 0 < M) (ea : a = i * (i + 1))
    (eb : b = j * (j + 1)) (em1 : m1 = i * M) (eg2 : g2 = i / 2 * (b - M ^ 2 - M))
    (em2 : m2 = i ^ 2 * M ^ 2 + g2) :
    m2 + m1 / 2 - a * b / 3 = i * (2 * i - 1) / 2 * (M ^ 2 - b / 3) := by
  subst em2 eg2 em1 eb ea
  ring

/-- At the stretched-state value x = ij, the polynomial p₂ equals i(2i−1)j(2j−1)/6. -/
theorem quadrupole_polynomial_stretched_value (i j : ℝ) (hi : 0 < i) (hj : 0 < j) :
    (i * j) ^ 2 + i * j / 2 - i * (i + 1) * (j * (j + 1)) / 3 = i * (2 * i - 1) * j * (2 * j - 1) / 6 := by
  ring

end HyperfineQuadrupoleAndOctupoleInteractionsAs
